import Mathlib

/-!
# Pull-in and order-overlap bounds on the tuning range of an electrostatic Fabry–Perot filter

A Fabry–Perot filter (lossless parallel mirrors, normal incidence) is tuned by a voltage V pulling one spring-mounted mirror toward the other. At rest the gap is g₀ and order mo = 2g₀/λ₀ transmits wavelength λ₀. With uu = displacement/g₀, static equilibrium requires the drive β = ε₀AV²/(2kg₀³) (area A, stiffness k) to equal uu(1−uu)². Pull-in occurs at uu = 1/3, β = 4/27; dd = 1/3−uu. The fractional tuning range is bounded by 1/3 (pull-in) and 1/(mo+1) (overlap with neighbouring orders).

Three separate variations follow. Keeping the interference order 2·gap/wavelength a margin bb from mo±1 makes the overlap bound (1−bb)/(mo+1−bb). Mirror penetration lengths summing to L, with pp = 2L/λ₀, give the pull-in bound mo/(3(mo+pp)) and the overlap bound 1/(mo+pp+1), equal when mo²+(pp−2)mo−3pp = 0. Separate electrodes with rest gap gam·g₀ give β = uu(gam−uu)²; ww = uu/gam.
-/

open Real

namespace PullInAndOrderOverlapBounds

/-- At the displacement uu = 1/3 − dd, the equilibrium drive uu(1−uu)² falls short of its pull-in value 4/27 by dd²(1+dd). -/
theorem drive_deficit_near_pull_in (dd : ℝ) (hdd : 0 < dd) :
    4 / 27 - (1 / 3 - dd) * (2 / 3 + dd) ^ 2 = dd ^ 2 * (1 + dd) := by
  ring

/-- For the equilibrium drive β = uu(1−uu)², the ratio 2β/(dβ/duu), which is the change of uu per unit change of ln V, equals 2uu(1−uu)/(1−3uu) where the denominators are nonzero. -/
theorem displacement_sensitivity_to_log_voltage (uu : ℝ) (huu : 0 < uu) (hne : deriv (fun uu ↦ uu * (1 - uu) ^ 2) uu ≠ 0)
    (hne1 : 1 - 3 * uu ≠ 0) :
    2 * uu * (1 - uu) ^ 2 / deriv (fun uu ↦ uu * (1 - uu) ^ 2) uu = 2 * uu * (1 - uu) / (1 - 3 * uu) := by
  have hder : HasDerivAt (fun uu ↦ uu * (1 - uu) ^ 2) _ uu :=
    (hasDerivAt_id' _).fun_mul (((hasDerivAt_id' _).const_sub 1).fun_pow 2)
  rw [hder.deriv]
  grind

/-- The derivative of the overlap bound (1−bb)/(mo+1−bb) with respect to the margin bb is −mo/(mo+1)² at bb = 0. -/
theorem overlap_bound_slope_at_zero_margin (mo : ℝ) (hmo : 0 < mo) (hne : mo + 1 - 0 ≠ 0) :
    deriv (fun bb ↦ (1 - bb) / (mo + 1 - bb)) 0 = (-mo) / (mo + 1) ^ 2 := by
  have hder : HasDerivAt (fun bb ↦ (1 - bb) / (mo + 1 - bb)) _ 0 :=
    ((hasDerivAt_id' _).const_sub 1).fun_div ((hasDerivAt_id' _).const_sub (mo + 1)) (by positivity)
  rw [hder.deriv]
  ring

/-- With a margin of half an order, bb = 1/2, the overlap bound equals 1/(2mo+1). -/
theorem overlap_bound_at_half_order_margin (mo : ℝ) (hmo : 0 < mo) (hne : mo + 1 - 1 / 2 ≠ 0) :
    (1 - 1 / 2) / (mo + 1 - 1 / 2) = 1 / (2 * mo + 1) := by
  grind

/-- The derivative of the overlap bound (1−bb)/(mo+1−bb) with respect to the margin bb is −4mo/(2mo+1)² at bb = 1/2. -/
theorem overlap_bound_slope_at_half_order_margin (mo : ℝ) (hmo : 0 < mo) (hne : mo + 1 - 1 / 2 ≠ 0) :
    deriv (fun bb ↦ (1 - bb) / (mo + 1 - bb)) (1 / 2) = (-4) * mo / (2 * mo + 1) ^ 2 := by
  have hder : HasDerivAt (fun bb ↦ (1 - bb) / (mo + 1 - bb)) _ (1 / 2) :=
    ((hasDerivAt_id' _).const_sub 1).fun_div ((hasDerivAt_id' _).const_sub (mo + 1)) (by positivity)
  rw [hder.deriv]
  grind

/-- At the order mo = 2(1−bb), treated as continuous, the overlap bound with margin bb equals the pull-in bound 1/3. -/
theorem overlap_bound_meets_pull_in_bound_with_margin (bb : ℝ) (hbb : 0 < bb) (hne : 2 * (1 - bb) + 1 - bb ≠ 0) :
    (1 - bb) / (2 * (1 - bb) + 1 - bb) = 1 / 3 := by
  grind

/-- The derivative of the pull-in bound mo/(3(mo+pp)) with respect to the penetration parameter pp is −1/(3mo) at pp = 0. -/
theorem pull_in_bound_slope_at_zero_penetration (mo : ℝ) (hmo : 0 < mo) (hne : 3 * (mo + 0) ≠ 0) :
    deriv (fun pp ↦ mo / (3 * (mo + pp))) 0 = (-1) / (3 * mo) := by
  have hder : HasDerivAt (fun pp ↦ mo / (3 * (mo + pp))) _ 0 :=
    (hasDerivAt_const _ mo).fun_div (((hasDerivAt_id' _).const_add mo).const_mul 3) (by positivity)
  rw [hder.deriv]
  field_simp
  ring

/-- The derivative of the overlap bound 1/(mo+pp+1) with respect to the penetration parameter pp is −1/(mo+1)² at pp = 0. -/
theorem overlap_bound_slope_at_zero_penetration (mo : ℝ) (hmo : 0 < mo) (hne : mo + 0 + 1 ≠ 0) :
    deriv (fun pp ↦ 1 / (mo + pp + 1)) 0 = (-1) / (mo + 1) ^ 2 := by
  have hder : HasDerivAt (fun pp ↦ 1 / (mo + pp + 1)) _ 0 :=
    (hasDerivAt_const _ 1).fun_div (((hasDerivAt_id' _).const_add mo).add_const 1) (by positivity)
  rw [hder.deriv]
  ring

/-- The quadratic mo²+(pp−2)mo−3pp, which vanishes where the pull-in and overlap bounds with mirror penetration meet, equals −pp at order mo = 2. -/
theorem crossover_quadratic_at_order_two (pp : ℝ) (hpp : 0 < pp) :
    2 ^ 2 + (pp - 2) * 2 - 3 * pp = -pp := by
  ring

/-- The crossover quadratic mo²+(pp−2)mo−3pp equals 3 at order mo = 3, for every positive penetration parameter pp. -/
theorem crossover_quadratic_at_order_three (pp : ℝ) (hpp : 0 < pp) :
    3 ^ 2 + (pp - 2) * 3 - 3 * pp = 3 := by
  ring

/-- With separate electrodes, substituting uu = gam·ww turns the equilibrium drive uu(gam−uu)² into gam³ times the shared-gap form ww(1−ww)². -/
theorem drive_rescaling_with_electrode_gap (gam ww : ℝ) (hgam : 0 < gam) (hww : 0 < ww) :
    gam * ww * (gam - gam * ww) ^ 2 = gam ^ 3 * ww * (1 - ww) ^ 2 := by
  ring

/-- With separate electrodes, the equilibrium drive uu(gam−uu)² at the first-order overlap limit uu = 1/2, divided by the shared-gap pull-in drive 4/27, equals (27/8)(gam−1/2)². -/
theorem relative_drive_at_first_order_overlap_limit (gam : ℝ) (hgam : 0 < gam) :
    27 / 4 * (1 / 2) * (gam - 1 / 2) ^ 2 = 27 / 8 * (gam - 1 / 2) ^ 2 := by
  ring

end PullInAndOrderOverlapBounds
